import Mathlib

/-!
# Two algebraic steps toward the phase variance of a strong coherent state

A single field mode is in a coherent state, so its photon number n is Poisson distributed with mean n̄ > 0. With the phase window centred on the mean phase, the Pegg–Barnett phase variance is at least 2(1 − ρ₁), and this is its leading contribution at large n̄. Here ρ₁, the mean cosine of the phase deviation, equals the Poisson average of √(n/n̄).

In the first theorem, v stands for √(n/n̄), so v² − 1 = (n − n̄)/n̄ is the relative photon number deviation. In the second, y is the mean photon number n̄. The following are taken as given: the Poisson averages of the first four powers of v² − 1 are 0, 1/y, 1/y² and 3/y² + 1/y³, and the remainder in the first theorem lies between 0 and (5/16)(v² − 1)⁴.
-/

open Real

namespace TwoAlgebraicStepsTowardThePhase

/-- For v = √(n/n̄) > 0, the cubic Taylor polynomial of v in the relative photon number deviation v² − 1, minus v itself, equals (v − 1)⁴(v² + 4v + 5)/16. -/
theorem sqrt_photon_ratio_cubic_expansion_remainder (v : ℝ) (hv : 0 < v) :
    1 + (v ^ 2 - 1) / 2 - (v ^ 2 - 1) ^ 2 / 8 + (v ^ 2 - 1) ^ 3 / 16 - v = (v - 1) ^ 4 * (v ^ 2 + 4 * v + 5) / 16 := by
  ring

/-- For mean photon number y > 0, the expression that bounds 2(1 − ρ₁) from above, twice the sum of the averaged Taylor terms 1/(8y) − 1/(16y²) and the averaged remainder bound (5/16)(3/y² + 1/y³), equals 1/(4y) + 7/(4y²) + 5/(8y³). -/
theorem mean_cosine_deficit_upper_bound_in_inverse_powers (y : ℝ) (hy : 0 < y) :
    2 * (1 / (8 * y) - 1 / (16 * y ^ 2) + 5 / 16 * (3 / y ^ 2 + 1 / y ^ 3)) = 1 / (4 * y) + 7 / (4 * y ^ 2) + 5 / (8 * y ^ 3) := by
  ring

end TwoAlgebraicStepsTowardThePhase
